import Mathlib

/-!
# Andersen's force theorem: screened perturbation energy and partial pressures of s, p and d bands

In local-density Kohn–Sham theory, a potential of strength lam couples to a density coordinate with unperturbed value x. A potential change u shifts the eigenvalue sum by x·u−chi·u²/2; Kc is the interaction energy's curvature, ustat the stationary u.

Partial pressures P_l refer to a neutral atomic sphere (radius S, volume V), with energies e in units ħ²/2mS². For angular momentum l, 3P_lV sums Π = A[(D−l)(D+l+1)+e−ε_xc] over occupied states. D is the logarithmic derivative, A = −1/(dD/de) the boundary weight, ε_xc the exchange–correlation energy per electron, all at S.

Model s and p bands start at E_l, with boundary weight a, t = (e−E_l)/a, D = Dsp = l−t and offset eta = E_l−ε_xc.

The model d band spreads ten states uniformly over width 10a about C, with filling f, D = Dd, y = (e−C)/(5a), offset eta = C−ε_xc and 3P_dV = 50aG.
-/

open Real

namespace AndersenSForceTheoremScreenedPerturbation

/-- At u = lam/(1+Kc·chi) and density change δx = −chi·u, the energy change lam·x − chi·u²/2 + (lam−u)·δx + Kc·δx²/2 equals lam·x − chi·lam²/(2(1+Kc·chi)). -/
theorem screened_energy_change_at_stationary_point (x chi Kc lam ustat : ℝ) (hx : 0 < x) (hchi : 0 < chi) (hKc : 0 < Kc) (hlam : 0 < lam)
    (eustat : ustat = lam / (1 + Kc * chi)) :
    lam * x - chi * ustat ^ 2 / 2 + (lam - ustat) * ((-chi) * ustat) + Kc * ((-chi) * ustat) ^ 2 / 2 = lam * x - chi * lam ^ 2 / (2 * (1 + Kc * chi)) := by
  subst eustat
  field_simp
  ring

/-- For an s or p band with logarithmic derivative l−t and boundary weight −a/(dD/dt), the pressure integrand Π equals a[eta + (a−2l−1)t + t²]. -/
theorem sp_pressure_integrand_quadratic_in_energy (t a eta l Dsp : ℝ) (ht : 0 < t) (ha : 0 < a) (heta : 0 < eta)
    (hne : deriv (fun t ↦ l - t) t ≠ 0) (eDsp : Dsp = l - t) :
    (-a) / deriv (fun t ↦ l - t) t * ((Dsp - l) * (Dsp + l + 1) + eta + a * t) = a * (eta + (a - 2 * l - 1) * t + t ^ 2) := by
  subst eDsp
  have hder : HasDerivAt (fun t ↦ l - t) _ t :=
    (hasDerivAt_id' _).const_sub l
  rw [hder.deriv]
  ring

/-- With the flat-potential boundary weight a = 2l+3, the linear term a(a−2l−1)t of Π equals 2(2l+3)t, the free-electron virial 2(e−E_l). -/
theorem flat_potential_linear_term_is_free_electron_virial (t l : ℝ) (ht : 0 < t) :
    (2 * l + 3) * (2 * l + 3 - 2 * l - 1) * t = 2 * (2 * l + 3) * t := by
  ring

/-- For y ≠ 1, the logarithmic derivative Dd = (2y+3)/(y−1) satisfies the d-band relation (Dd+3)/(Dd−2) = y. -/
theorem d_log_derivative_satisfies_band_relation (y Dd : ℝ) (hne : y - 1 ≠ 0) (hne1 : Dd - 2 ≠ 0) (eDd : Dd = (2 * y + 3) / (y - 1)) :
    (Dd + 3) / (Dd - 2) = y := by
  subst eDd
  field_simp
  ring

/-- When eta and a are set to zero inside G = −5fq + (4/15)·eta·(1−q³) − a[2(1−q⁴) − (4/3)(1−q³)], where q = 1−f, the quantity 3P_dV = 50aG reduces to the bonding term −25Wf(1−f), with band width W = 10a. -/
theorem d_pressure_bonding_term (a f : ℝ) (ha : 0 < a) (hf : 0 < f) :
    50 * a * ((-5) * f * (1 - f) + 4 * 0 / 15 * (1 - (1 - f) ^ 3) - 0 * (2 * (1 - (1 - f) ^ 4) - 4 / 3 * (1 - (1 - f) ^ 3))) = (-25) * (10 * a) * f * (1 - f) := by
  ring

/-- For a full d band, f = 1, the pressure factor G equals 5(4·eta − 10a)/75. -/
theorem d_pressure_factor_at_full_band (a eta : ℝ) (ha : 0 < a) (heta : 0 < eta) :
    (-5) * 1 * (1 - 1) + 4 * eta / 15 * (1 - (1 - 1) ^ 3) - a * (2 * (1 - (1 - 1) ^ 4) - 4 / 3 * (1 - (1 - 1) ^ 3)) = 5 * (4 * eta - 10 * a) / 75 := by
  ring

end AndersenSForceTheoremScreenedPerturbation
